import Mathlib

/-!
# Residual void with a condensable filling gas at the condensation threshold

In ultraviolet imprint, liquid resist seals a mixture of air and condensable vapour in a template cavity. The gas is then compressed at constant temperature to the final total pressure P. The mixture is ideal, no gas escapes or dissolves in the resist, and air neither condenses nor dissolves in the condensate. The condensate is a pure liquid of negligible volume, in equilibrium with its vapour.

pz is the total gas pressure at sealing, y the mole fraction of air in the sealed gas (between 0 and 1), and psat the saturation pressure of the pure vapour. Condensation begins above the threshold pressure psat/(1 − y). On the condensing branch, the ratio of final to sealed gas volume is y·pz/(P − psat).
-/

open Real

namespace ResidualVoidWithACondensableFilling

/-- At the threshold pressure, the volume ratio of the condensing branch equals (1 − y)·pz/psat, which is the value from Boyle's law at that pressure. -/
theorem condensing_volume_ratio_at_threshold_eq_boyle (psat pz y : ℝ) (hpsat : 0 < psat) (hpz : 0 < pz) (hy : 0 < y)
    (hne : psat / (1 - y) - psat ≠ 0) (hne1 : 1 - y ≠ 0) :
    y * pz / (psat / (1 - y) - psat) = (1 - y) * pz / psat := by
  grind

/-- At the threshold pressure, the logarithmic slope of the condensing branch, d ln(volume ratio)/d ln P, equals −1/y. -/
theorem condensing_log_log_slope_at_threshold (psat pz y : ℝ) (hpsat : 0 < psat) (hpz : 0 < pz) (hy : 0 < y) (hne : 1 - y ≠ 0)
    (hne1 : psat / (1 - y) - psat ≠ 0) :
    psat / (1 - y) * deriv (fun P ↦ log (y * pz / (P - psat))) (psat / (1 - y)) = (-1) / y := by
  have hder : HasDerivAt (fun P ↦ log (y * pz / (P - psat))) _ (psat / (1 - y)) :=
    ((hasDerivAt_const _ (y * pz)).fun_div ((hasDerivAt_id' _).sub_const psat) (by positivity)).log (by positivity)
  rw [hder.deriv]
  grind

end ResidualVoidWithACondensableFilling
